import Mathlib

/-!
# Wall pressure in a heated elastic–plastic via

An infinite cylindrical via of radius a (bulk modulus Kf, shear modulus Gf, perfectly plastic with von Mises yield stress sy) is bonded to an infinite elastic matrix (shear modulus Gm). Both are isotropic, strains are small, total axial strain is zero, tension is positive. Uniform monotonic heating gives the linear thermal misfit strain em. At radius r the radial displacement, measured from the freely expanded matrix, is x·r inside and u = x·a²/r outside; the fill's plastic strain is g·(½, ½, −1) along (r, θ, z). The wall pressure is ps = 2·Gm·x; srm and stm are the matrix's radial and hoop stresses; qs is the fill's radial minus axial stress. With Cs = 1/Gm + 1/Kf, the pressure is taken as 3·em/(Cs + Gf/(3·Kf·Gm)) before yield and pP = (3·em − sy/(3·Kf))/Cs afterwards. Yield begins at pressure pys and misfit eys.
-/

open Real

namespace WallPressureInAHeatedElastic

/-- For the matrix displacement u = x·a²/r, the radial strain du/dr is the negative of the hoop strain u/r. -/
theorem matrix_radial_strain_eq_neg_hoop_strain (x a r u : ℝ) (hx : 0 < x) (ha : 0 < a) (hr : 0 < r) (eu : u = x * a ^ 2 / r) :
    deriv (fun r ↦ x * a ^ 2 / r) r = (-u) / r := by
  subst eu
  have hder : HasDerivAt (fun r ↦ x * a ^ 2 / r) _ r :=
    (hasDerivAt_const _ (x * a ^ 2)).fun_div (hasDerivAt_id' _) (by positivity)
  rw [hder.deriv]
  ring

/-- The radial stress in the matrix, 2·Gm·du/dr, equals −ps·a²/r². -/
theorem matrix_radial_stress_inverse_square (x Gm a r ps srm : ℝ) (hx : 0 < x) (hGm : 0 < Gm) (ha : 0 < a) (hr : 0 < r)
    (eps : ps = 2 * Gm * x) (esrm : srm = 2 * Gm * deriv (fun r ↦ x * a ^ 2 / r) r) :
    srm = (-ps) * a ^ 2 / r ^ 2 := by
  subst esrm eps
  have hder : HasDerivAt (fun r ↦ x * a ^ 2 / r) _ r :=
    (hasDerivAt_const _ (x * a ^ 2)).fun_div (hasDerivAt_id' _) (by positivity)
  rw [hder.deriv]
  ring

/-- The hoop stress in the matrix, 2·Gm·u/r, equals ps·a²/r². -/
theorem matrix_hoop_stress_inverse_square (x Gm a r ps u stm : ℝ) (hx : 0 < x) (hGm : 0 < Gm) (ha : 0 < a) (hr : 0 < r)
    (eps : ps = 2 * Gm * x) (eu : u = x * a ^ 2 / r) (estm : stm = 2 * Gm * u / r) :
    stm = ps * a ^ 2 / r ^ 2 := by
  subst estm eu eps
  ring

/-- Take the elastic energy per unit via volume as the sum of fill compression, fill shear and matrix shear terms. Minus its derivative with respect to the plastic amplitude g, at fixed x and em, equals the stress difference qs = Gf·(ps/Gm − 3·g). -/
theorem plastic_driving_force_eq_stress_difference (x g em Kf Gf Gm ps qs : ℝ) (hx : 0 < x) (hg : 0 < g) (hem : 0 < em) (hKf : 0 < Kf)
    (hGf : 0 < Gf) (hGm : 0 < Gm) (eps : ps = 2 * Gm * x) (eqs : qs = Gf * (ps / Gm - 3 * g)) :
    -deriv (fun g ↦ Kf / 2 * (2 * x - 3 * em) ^ 2 + 2 * Gf / 3 * (x - 3 * g / 2) ^ 2 + 2 * Gm * x ^ 2) g = qs := by
  subst eqs eps
  have hder : HasDerivAt (fun g ↦ Kf / 2 * (2 * x - 3 * em) ^ 2 + 2 * Gf / 3 * (x - 3 * g / 2) ^ 2 + 2 * Gm * x ^ 2) _ g :=
    (((((((hasDerivAt_id' _).const_mul 3).div_const 2).const_sub x).fun_pow 2).const_mul (2 * Gf / 3)).const_add (Kf / 2 * (2 * x - 3 * em) ^ 2)).add_const (2 * Gm * x ^ 2)
  rw [hder.deriv]
  field_simp
  ring

/-- At the misfit eys = (Cs·pys + sy/(3·Kf))/3, the pressure formula before yield gives pys = sy·Gm/Gf. -/
theorem elastic_pressure_at_yield_onset (Kf Gf Gm sy Cs pys eys : ℝ) (hKf : 0 < Kf) (hGf : 0 < Gf) (hGm : 0 < Gm) (hsy : 0 < sy)
    (eCs : Cs = 1 / Gm + 1 / Kf) (epys : pys = sy * Gm / Gf)
    (eeys : eys = (Cs * pys + sy / (3 * Kf)) / 3) :
    3 * eys / (1 / Gm + 1 / Kf + Gf / (3 * Kf * Gm)) = pys := by
  subst eeys epys eCs
  field_simp

/-- At the misfit eys = (Cs·pys + sy/(3·Kf))/3, the pressure formula after yield also gives pys = sy·Gm/Gf. -/
theorem plastic_pressure_at_yield_onset (Kf Gf Gm sy Cs pys eys : ℝ) (hKf : 0 < Kf) (hGf : 0 < Gf) (hGm : 0 < Gm) (hsy : 0 < sy)
    (eCs : Cs = 1 / Gm + 1 / Kf) (epys : pys = sy * Gm / Gf)
    (eeys : eys = (Cs * pys + sy / (3 * Kf)) / 3) :
    (3 * eys - sy / (3 * Kf)) / (1 / Gm + 1 / Kf) = pys := by
  subst eeys epys eCs
  field_simp
  ring

/-- The derivative of the pressure after yield with respect to the misfit em is 3/Cs, independent of the yield stress sy. -/
theorem plastic_pressure_slope_independent_of_yield_stress (em Kf Gm sy Cs : ℝ) (hem : 0 < em) (hKf : 0 < Kf) (hGm : 0 < Gm) (hsy : 0 < sy)
    (eCs : Cs = 1 / Gm + 1 / Kf) :
    deriv (fun em ↦ (3 * em - sy / (3 * Kf)) / (1 / Gm + 1 / Kf)) em = 3 / Cs := by
  subst eCs
  have hder : HasDerivAt (fun em ↦ (3 * em - sy / (3 * Kf)) / (1 / Gm + 1 / Kf)) _ em :=
    (((hasDerivAt_id' _).const_mul 3).sub_const (sy / (3 * Kf))).div_const (1 / Gm + 1 / Kf)
  rw [hder.deriv]
  ring

/-- With the pressure pP after yield, the widening of the hole, pP/Gm, and the compression of the fill, (pP + sy/3)/Kf, add up to the free dilatation 3·em. -/
theorem plastic_pressure_satisfies_volume_balance (em Kf Gm sy pP : ℝ) (hem : 0 < em) (hKf : 0 < Kf) (hGm : 0 < Gm) (hsy : 0 < sy)
    (epP : pP = (3 * em - sy / (3 * Kf)) / (1 / Gm + 1 / Kf)) :
    pP / Gm + (pP + sy / 3) / Kf = 3 * em := by
  subst epP
  field_simp
  ring

end WallPressureInAHeatedElastic
